import Mathlib

/-!
# Free energy of diblock copolymer lamellae confined between two walls

A strongly segregated, incompressible melt of a symmetric AB diblock copolymer forms flat lamellae in a slit between rigid walls. Each stack is assumed to keep its bulk structure up to the walls. The free-energy density at period L is taken to be f(L) = 2·gam/L + gam·L²/Lz³, the sum of an interfacial and a chain-stretching term. Here gam is the AB interfacial tension, Lz is the natural period, and lam = L/Lz is the reduced period.

The slit has thickness t·Lz, so t is the reduced thickness. A stack parallel to the walls holds n periods, so L = t·Lz/n and t = n·lam; perpendicular lamellae keep the period Lz. The quantity bn = t³/n² − 3t + 2n is the bound with which the wall selectivity (the absolute difference of the A–wall and B–wall tensions, divided by gam) is compared. In the theorems n is any positive real number.
-/

open Real

namespace FreeEnergyOfDiblockCopolymerLamellae

/-- The derivative of the free-energy density with respect to the period L vanishes at the natural period Lz. -/
theorem free_energy_stationary_at_natural_period (Lz gam : ℝ) (hLz : 0 < Lz) (hgam : 0 < gam) :
    deriv (fun L ↦ 2 * gam / L + gam * L ^ 2 / Lz ^ 3) Lz = 0 := by
  have hder : HasDerivAt (fun L ↦ 2 * gam / L + gam * L ^ 2 / Lz ^ 3) _ Lz :=
    ((hasDerivAt_const _ (2 * gam)).fun_div (hasDerivAt_id' _) (by positivity)).fun_add ((((hasDerivAt_id' _).fun_pow 2).const_mul gam).div_const (Lz ^ 3))
  rw [hder.deriv]
  field_simp
  ring

/-- At the period lam·Lz, the free-energy density equals (3·gam/Lz)·(lam²/3 + 2/(3·lam)). -/
theorem free_energy_in_reduced_period (lam Lz gam : ℝ) (hlam : 0 < lam) (hLz : 0 < Lz) (hgam : 0 < gam) :
    2 * gam / (lam * Lz) + gam * (lam * Lz) ^ 2 / Lz ^ 3 = 3 * gam / Lz * (lam ^ 2 / 3 + 2 / (3 * lam)) := by
  field_simp
  ring

/-- Without the wall terms, a parallel stack of n periods has the excess free energy per unit area t·Lz·(f(t·Lz/n) − f(Lz)) relative to lamellae of natural period. Divided by gam, this equals bn = t³/n² − 3t + 2n. -/
theorem parallel_stack_excess_energy_eq_bound (t n Lz gam bn : ℝ) (ht : 0 < t) (hn : 0 < n) (hLz : 0 < Lz) (hgam : 0 < gam)
    (ebn : bn = t ^ 3 / n ^ 2 - 3 * t + 2 * n) :
    t * Lz * (2 * gam / (t * Lz / n) + gam * (t * Lz / n) ^ 2 / Lz ^ 3 - (2 * gam / Lz + gam * Lz ^ 2 / Lz ^ 3)) / gam = bn := by
  subst ebn
  field_simp
  ring

/-- At the reduced thickness t = n·lam, the bound t³/n² − 3t + 2n equals 3·n·lam·(lam²/3 + 2/(3·lam) − 1). -/
theorem bound_in_reduced_period (lam n : ℝ) (hlam : 0 < lam) (hn : 0 < n) :
    (n * lam) ^ 3 / n ^ 2 - 3 * (n * lam) + 2 * n = 3 * n * lam * (lam ^ 2 / 3 + 2 / (3 * lam) - 1) := by
  field_simp
  ring

/-- At the reduced thickness t = n·lam, the bound t³/n² − 3t + 2n factors as n·(lam − 1)²·(lam + 2). -/
theorem bound_factorization (lam n : ℝ) (hlam : 0 < lam) (hn : 0 < n) :
    (n * lam) ^ 3 / n ^ 2 - 3 * (n * lam) + 2 * n = n * (lam - 1) ^ 2 * (lam + 2) := by
  field_simp
  ring

end FreeEnergyOfDiblockCopolymerLamellae
